import Mathlib

/-!
# Mean and true heat capacity from drop calorimetry

A solid at fixed pressure is dropped from temperature T into a calorimeter that ends at Tref, which gives the molar enthalpy increment ΔH. Its mean heat capacity is ΔH/(T − Tref), its true one Cp = dΔH/dT. gs is an example increment, T ln T − Tref ln Tref. m1 and m2 are mean heat capacities from drops starting p and q above Tref.

The line y = bT + j, with y = T[ΔH − C₀(T − Tref)]/(T − Tref)² and C₀ = Cp(Tref), gives Cp = C₀ + 2b(T − Tref) + j(1 − Tref²/T²). Where the C₀ used is too large by er, p and q are instead the temperatures of two error-free drops, shp and shq the shifts of y there, and dbs and djs the shifts of b and j.
-/

open Real

namespace MeanAndTrueHeatCapacityFrom

/-- For the enthalpy increment T ln T − Tref ln Tref, the true heat capacity equals the mean heat capacity plus T − Tref times the temperature derivative of the mean one. -/
theorem true_heat_capacity_from_mean_for_example_increment (T Tref gs : ℝ) (hT : 0 < T) (hTref : 0 < Tref) (hne : T - Tref ≠ 0)
    (egs : gs = T * log T - Tref * log Tref) :
    deriv (fun T ↦ T * log T - Tref * log Tref) T = gs / (T - Tref) + (T - Tref) * deriv (fun T ↦ (T * log T - Tref * log Tref) / (T - Tref)) T := by
  subst egs
  have hder1 : HasDerivAt (fun T ↦ T * log T - Tref * log Tref) _ T :=
    ((hasDerivAt_id' _).fun_mul ((hasDerivAt_id' _).log (by positivity))).sub_const (Tref * log Tref)
  have hder2 : HasDerivAt (fun T ↦ (T * log T - Tref * log Tref) / (T - Tref)) _ T :=
    (((hasDerivAt_id' _).fun_mul ((hasDerivAt_id' _).log (by positivity))).sub_const (Tref * log Tref)).fun_div ((hasDerivAt_id' _).sub_const Tref) hne
  rw [hder1.deriv, hder2.deriv]
  field_simp
  ring

/-- The secant slope of the enthalpy increment between two drops equals the average of their mean heat capacities plus the average of p and q times the secant slope of the mean heat capacity. -/
theorem secant_slope_from_mean_heat_capacities (p q m1 m2 : ℝ) (hp : 0 < p) (hq : 0 < q) (hne : q - p ≠ 0) :
    (q * m2 - p * m1) / (q - p) = (m1 + m2) / 2 + (p + q) / 2 * (m2 - m1) / (q - p) := by
  field_simp
  ring

/-- The factor T/(T − Tref)², with which an error in the enthalpy increment enters y, has the temperature derivative −(T + Tref)/(T − Tref)³. -/
theorem deriv_of_enthalpy_error_factor (T Tref : ℝ) (hT : 0 < T) (hTref : 0 < Tref) (hne : (T - Tref) ^ 2 ≠ 0)
    (hne1 : (T - Tref) ^ 3 ≠ 0) :
    deriv (fun T ↦ T / (T - Tref) ^ 2) T = (-(T + Tref)) / (T - Tref) ^ 3 := by
  have hder : HasDerivAt (fun T ↦ T / (T - Tref) ^ 2) _ T :=
    (hasDerivAt_id' _).fun_div (((hasDerivAt_id' _).sub_const Tref).fun_pow 2) hne
  rw [hder.deriv]
  grind

/-- If C₀ is too large by er, the slope of the line through the two drops shifts by er·Tref/((p − Tref)(q − Tref)). -/
theorem slope_shift_from_wrong_reference_heat_capacity (Tref p q er shp shq dbs : ℝ) (hTref : 0 < Tref) (hp : 0 < p) (hq : 0 < q) (her : 0 < er)
    (hne : p - Tref ≠ 0) (hne1 : q - Tref ≠ 0) (hne2 : q - p ≠ 0)
    (hne3 : (p - Tref) * (q - Tref) ≠ 0) (eshp : shp = (-er) * p / (p - Tref))
    (eshq : shq = (-er) * q / (q - Tref)) (edbs : dbs = (shq - shp) / (q - p)) :
    dbs = er * Tref / ((p - Tref) * (q - Tref)) := by
  subst edbs eshq eshp
  field_simp
  ring

/-- If C₀ is too large by er, the intercept of the line through the two drops shifts by −er·p·q/((p − Tref)(q − Tref)). -/
theorem intercept_shift_from_wrong_reference_heat_capacity (Tref p q er shp shq dbs djs : ℝ) (hTref : 0 < Tref) (hp : 0 < p) (hq : 0 < q)
    (her : 0 < er) (hne : p - Tref ≠ 0) (hne1 : q - Tref ≠ 0) (hne2 : q - p ≠ 0)
    (hne3 : (p - Tref) * (q - Tref) ≠ 0) (eshp : shp = (-er) * p / (p - Tref))
    (eshq : shq = (-er) * q / (q - Tref)) (edbs : dbs = (shq - shp) / (q - p))
    (edjs : djs = shq - q * dbs) :
    djs = (-er) * p * q / ((p - Tref) * (q - Tref)) := by
  subst edjs edbs eshq eshp
  field_simp
  ring

/-- If C₀ is too large by er, the true heat capacity obtained from the line at temperature q is in error by er·Tref·(q − p)/(q(p − Tref)). -/
theorem heat_capacity_error_at_drop_temperature_q (Tref p q er shp shq dbs djs : ℝ) (hTref : 0 < Tref) (hp : 0 < p) (hq : 0 < q)
    (her : 0 < er) (hne : p - Tref ≠ 0) (hne1 : q - Tref ≠ 0) (hne2 : q - p ≠ 0)
    (hne3 : q * (p - Tref) ≠ 0) (eshp : shp = (-er) * p / (p - Tref))
    (eshq : shq = (-er) * q / (q - Tref)) (edbs : dbs = (shq - shp) / (q - p))
    (edjs : djs = shq - q * dbs) :
    er + 2 * dbs * (q - Tref) + djs * (1 - Tref ^ 2 / q ^ 2) = er * Tref * (q - p) / (q * (p - Tref)) := by
  subst edjs edbs eshq eshp
  field_simp
  ring

/-- If C₀ is too large by er, the true heat capacity obtained from the line at temperature p is in error by −er·Tref·(q − p)/(p(q − Tref)). -/
theorem heat_capacity_error_at_drop_temperature_p (Tref p q er shp shq dbs djs : ℝ) (hTref : 0 < Tref) (hp : 0 < p) (hq : 0 < q)
    (her : 0 < er) (hne : p - Tref ≠ 0) (hne1 : q - Tref ≠ 0) (hne2 : q - p ≠ 0)
    (hne3 : p * (q - Tref) ≠ 0) (eshp : shp = (-er) * p / (p - Tref))
    (eshq : shq = (-er) * q / (q - Tref)) (edbs : dbs = (shq - shp) / (q - p))
    (edjs : djs = shq - q * dbs) :
    er + 2 * dbs * (p - Tref) + djs * (1 - Tref ^ 2 / p ^ 2) = (-er) * Tref * (q - p) / (p * (q - Tref)) := by
  subst edjs edbs eshq eshp
  field_simp
  ring

end MeanAndTrueHeatCapacityFrom
